import Mathlib

/-!
# Vapour pressure and evaporation enthalpy from a cold-spot deposition threshold

Carrier gas leaves a trimethylindium source saturated, is diluted, and passes a cold spot at half the source's pressure. Assume steady flow, ideal gas, no association or decomposition, deposition at saturation as the source's phase (negligible volume), and constant evaporation enthalpy ΔH.

xr is moles of vapour per mole of carrier; xd is the threshold dilution factor, 1 + (diluent flow)/(carrier flow). xb and xc are source and cold-spot temperatures, xp the cold-spot vapour pressure. xP is total pressure: at the cold spot when xp appears, otherwise at the source. xL is the logarithm of the source-to-cold-spot vapour pressure ratio; Dalton's law gives xL = log(2(xd+xr)/(1+xr)). With b = 1/xc − 1/xb and gas constant R, Clausius–Clapeyron gives ΔH/R = xL/b. The lowest cold-spot temperature T* needing no dilution obeys 1/T* = 1/xb + w·b, where w = (log 2)/xL.
-/

open Real

namespace VapourPressureAndEvaporationEnthalpyFrom

/-- At the dilution factor D = xr(xP − xp)/xp, the vapour's partial pressure at the cold spot, xP·xr/(D + xr), equals the vapour pressure xp there. -/
theorem partial_pressure_eq_vapour_pressure_at_threshold_dilution (xr xP xp : ℝ) (hxr : 0 < xr) (hxP : 0 < xP) (hxp : 0 < xp)
    (hne : xr * (xP - xp) / xp + xr ≠ 0) :
    xP * xr / (xr * (xP - xp) / xp + xr) = xp := by
  grind

/-- For the source vapour pressure xP·xr/(1 + xr), xr times the derivative of its logarithm with respect to the mole ratio xr equals 1/(1 + xr). -/
theorem source_vapour_pressure_relative_sensitivity_to_mole_ratio (xr xP : ℝ) (hxr : 0 < xr) (hxP : 0 < xP) :
    xr * deriv (fun xr ↦ log (xP * xr / (1 + xr))) xr = 1 / (1 + xr) := by
  have hder : HasDerivAt (fun xr ↦ log (xP * xr / (1 + xr))) _ xr :=
    (((hasDerivAt_id' _).const_mul xP).fun_div ((hasDerivAt_id' _).const_add 1) (by positivity)).log (by positivity)
  rw [hder.deriv]
  field_simp
  ring

/-- At fixed mole ratio xr, the derivative of the logarithm of the vapour pressure ratio with respect to the dilution factor xd is 1/(xd + xr). -/
theorem log_pressure_ratio_deriv_dilution (xr xd : ℝ) (hxr : 0 < xr) (hxd : 0 < xd) :
    deriv (fun xd ↦ log (2 * (xd + xr) / (1 + xr))) xd = 1 / (xd + xr) := by
  have hder : HasDerivAt (fun xd ↦ log (2 * (xd + xr) / (1 + xr))) _ xd :=
    ((((hasDerivAt_id' _).add_const xr).const_mul 2).div_const (1 + xr)).log (by positivity)
  rw [hder.deriv]
  field_simp

/-- At fixed dilution factor xd, xr times the derivative of the logarithm of the vapour pressure ratio with respect to the mole ratio xr equals −xr(xd − 1)/((xd + xr)(1 + xr)). -/
theorem log_pressure_ratio_sensitivity_to_mole_ratio (xr xd : ℝ) (hxr : 0 < xr) (hxd : 0 < xd) :
    xr * deriv (fun xr ↦ log (2 * (xd + xr) / (1 + xr))) xr = (-xr) * (xd - 1) / ((xd + xr) * (1 + xr)) := by
  have hder : HasDerivAt (fun xr ↦ log (2 * (xd + xr) / (1 + xr))) _ xr :=
    ((((hasDerivAt_id' _).const_add xd).const_mul 2).fun_div ((hasDerivAt_id' _).const_add 1) (by positivity)).log (by positivity)
  rw [hder.deriv]
  field_simp
  ring

/-- At fixed xL and xb, with b ≠ 0, the derivative of ΔH/R = xL/b with respect to the cold-spot temperature xc, divided by ΔH/R, is 1/(b·xc²). -/
theorem enthalpy_relative_sensitivity_to_cold_spot_temperature (xc xb xL : ℝ) (hxc : 0 < xc) (hxb : 0 < xb) (hxL : 0 < xL)
    (hne : xL / (1 / xc - 1 / xb) ≠ 0) (hne1 : 1 / xc - 1 / xb ≠ 0)
    (hne2 : (1 / xc - 1 / xb) * xc ^ 2 ≠ 0) :
    deriv (fun xc ↦ xL / (1 / xc - 1 / xb)) xc / (xL / (1 / xc - 1 / xb)) = 1 / ((1 / xc - 1 / xb) * xc ^ 2) := by
  have hder : HasDerivAt (fun xc ↦ xL / (1 / xc - 1 / xb)) _ xc :=
    (hasDerivAt_const _ xL).fun_div (((hasDerivAt_const _ 1).fun_div (hasDerivAt_id' _) (by positivity)).sub_const (1 / xb)) hne1
  rw [hder.deriv]
  field_simp
  ring

/-- At fixed xL and xc, with b ≠ 0, the derivative of ΔH/R = xL/b with respect to the source temperature xb, divided by ΔH/R, is −1/(b·xb²). -/
theorem enthalpy_relative_sensitivity_to_source_temperature (xc xb xL : ℝ) (hxc : 0 < xc) (hxb : 0 < xb) (hxL : 0 < xL)
    (hne : xL / (1 / xc - 1 / xb) ≠ 0) (hne1 : 1 / xc - 1 / xb ≠ 0)
    (hne2 : (1 / xc - 1 / xb) * xb ^ 2 ≠ 0) :
    deriv (fun xb ↦ xL / (1 / xc - 1 / xb)) xb / (xL / (1 / xc - 1 / xb)) = (-1) / ((1 / xc - 1 / xb) * xb ^ 2) := by
  have hder : HasDerivAt (fun xb ↦ xL / (1 / xc - 1 / xb)) _ xb :=
    (hasDerivAt_const _ xL).fun_div (((hasDerivAt_const _ 1).fun_div (hasDerivAt_id' _) (by positivity)).const_sub (1 / xc)) hne1
  rw [hder.deriv]
  field_simp
  ring

/-- At fixed xL and xb, minus the derivative of 1/T* with respect to the cold-spot temperature xc is w/xc². -/
theorem inverse_undiluted_threshold_deriv_cold_spot_temperature (xc xb xL : ℝ) (hxc : 0 < xc) (hxb : 0 < xb) (hxL : 0 < xL) :
    -deriv (fun xc ↦ 1 / xb + log 2 / xL * (1 / xc - 1 / xb)) xc = log 2 / xL / xc ^ 2 := by
  have hder : HasDerivAt (fun xc ↦ 1 / xb + log 2 / xL * (1 / xc - 1 / xb)) _ xc :=
    ((((hasDerivAt_const _ 1).fun_div (hasDerivAt_id' _) (by positivity)).sub_const (1 / xb)).const_mul (log 2 / xL)).const_add (1 / xb)
  rw [hder.deriv]
  ring

/-- At fixed source and cold-spot temperatures, minus the derivative of 1/T* with respect to xL, the logarithm of the vapour pressure ratio, is w·b/xL. -/
theorem inverse_undiluted_threshold_deriv_log_pressure_ratio (xc xb xL : ℝ) (hxc : 0 < xc) (hxb : 0 < xb) (hxL : 0 < xL) :
    -deriv (fun xL ↦ 1 / xb + log 2 / xL * (1 / xc - 1 / xb)) xL = log 2 / xL * (1 / xc - 1 / xb) / xL := by
  have hder : HasDerivAt (fun xL ↦ 1 / xb + log 2 / xL * (1 / xc - 1 / xb)) _ xL :=
    (((hasDerivAt_const _ (log 2)).fun_div (hasDerivAt_id' _) (by positivity)).mul_const (1 / xc - 1 / xb)).const_add (1 / xb)
  rw [hder.deriv]
  ring

end VapourPressureAndEvaporationEnthalpyFrom
